import Mathlib

/-!
# Defocus of a point image: axial amplitude and the first phase term beyond the paraxial limit

An aberration-free lens with a uniformly filled circular pupil forms the image of a point. The vacuum wavelength is lam, the image-side numerical aperture is a, and the refractive index of the image space is nn. At a distance z from the focal plane, on the line through the image point parallel to the optical axis, the paraxial amplitude relative to focus is sin u / u, apart from a phase factor, with u = π a² z / (2 nn lam).

The phase that a plane wave from the pupil edge gains over the distance z is expanded in powers of a. The a² term is the paraxial defocus phase, and the next term has the magnitude (2π z / lam) · a⁴ / (8 nn³). At the quarter-wave distance z = nn lam / (2a²), the paraxial path difference between pupil centre and pupil edge is lam/4.
-/

open Real

namespace DefocusOfAPointImageAxial

/-- For u > 0, the derivative of the relative axial amplitude sin u / u with respect to the defocus parameter u is (u cos u − sin u) / u². -/
theorem deriv_axial_amplitude (u : ℝ) (hu : 0 < u) :
    deriv (fun u ↦ sin u / u) u = (u * cos u - sin u) / u ^ 2 := by
  have hder : HasDerivAt (fun u ↦ sin u / u) _ u :=
    (hasDerivAt_id' _).sin.fun_div (hasDerivAt_id' _) (by positivity)
  rw [hder.deriv]
  ring

/-- For u > 0, the numerator u cos u − sin u of the amplitude's slope has the derivative −u sin u with respect to u. -/
theorem deriv_numerator_of_amplitude_slope (u : ℝ) (hu : 0 < u) :
    deriv (fun u ↦ u * cos u - sin u) u = (-u) * sin u := by
  have hder : HasDerivAt (fun u ↦ u * cos u - sin u) _ u :=
    ((hasDerivAt_id' _).fun_mul (hasDerivAt_id' _).cos).fun_sub (hasDerivAt_id' _).sin
  rw [hder.deriv]
  ring

/-- At the quarter-wave distance, the a⁴ phase term for the pupil edge has the magnitude π a² / (8 nn²). -/
theorem next_phase_term_at_quarter_wave_distance (lam a nn : ℝ) (hlam : 0 < lam) (ha : 0 < a) (hnn : 0 < nn) :
    2 * π * (nn * lam / (2 * a ^ 2)) / lam * a ^ 4 / (8 * nn ^ 3) = π * a ^ 2 / (8 * nn ^ 2) := by
  field_simp

end DefocusOfAPointImageAxial
